import Mathlib

/-!
# Charging a liquid-crystal pixel through a thin-film transistor

An n-type thin-film transistor with gate voltage V_G and threshold V_T charges a pixel of voltage V toward the data voltage V_D. Mobility μ, threshold and pixel capacitance are constant. The gradual-channel approximation with drift current is used; leakage, line resistance and gate-to-pixel coupling are neglected.

In the theorems, x = V_D − V is the remaining voltage error, x0 its initial value, and b = V_G − V_T − V_D, positive so that the transistor stays in its triode regime. cs is the total pixel capacitance, and ks = μC_iW/L, with oxide capacitance per area C_i, channel width W and channel length L. s is the time since charging began, and us1 is the value of the error formula at time s.

The premises are the current I = (ks/2)·x·(x + 2b) and the charging equation I = −cs·dx/ds.
-/

open Real

namespace ChargingALiquidCrystalPixelThrough

/-- For positive x and b, the integrand 1/(x(x + 2b)) of the charging-time integral splits into the partial fractions (1/x − 1/(x + 2b))/(2b). -/
theorem charging_integrand_partial_fractions (x b : ℝ) (hx : 0 < x) (hb : 0 < b) :
    1 / (x * (x + 2 * b)) = (1 / x - 1 / (x + 2 * b)) / (2 * b) := by
  field_simp
  ring

/-- For positive error x and positive parameters, the charging-time formula cs/(ks·b)·ln[x0(x + 2b)/(x(x0 + 2b))] has derivative −2cs/(ks·x·(x + 2b)) with respect to x. This is minus the pixel capacitance divided by the transistor current. -/
theorem charging_time_deriv_wrt_voltage_error (x x0 b ks cs : ℝ) (hx : 0 < x) (hx0 : 0 < x0) (hb : 0 < b) (hks : 0 < ks) (hcs : 0 < cs) :
    deriv (fun x ↦ cs / (ks * b) * log (x0 * (x + 2 * b) / (x * (x0 + 2 * b)))) x = (-2) * cs / (ks * x * (x + 2 * b)) := by
  have hder : HasDerivAt (fun x ↦ cs / (ks * b) * log (x0 * (x + 2 * b) / (x * (x0 + 2 * b)))) _ x :=
    (((((hasDerivAt_id' _).add_const (2 * b)).const_mul x0).fun_div ((hasDerivAt_id' _).mul_const (x0 + 2 * b)) (by positivity)).log (by positivity)).const_mul (cs / (ks * b))
  rw [hder.deriv]
  field_simp
  ring

/-- For positive parameters, at any time s > 0 where its denominator is nonzero, the error formula us1 = 2b·x0/((x0 + 2b)·exp(ks·b·s/cs) − x0) satisfies the charging equation: its derivative with respect to s is −(ks/(2cs))·us1·(us1 + 2b). -/
theorem voltage_error_satisfies_charging_equation (x0 b ks cs s us1 : ℝ) (hx0 : 0 < x0) (hb : 0 < b) (hks : 0 < ks) (hcs : 0 < cs)
    (hs : 0 < s) (hne : (x0 + 2 * b) * exp (ks * b * s / cs) - x0 ≠ 0)
    (eus1 : us1 = 2 * b * x0 / ((x0 + 2 * b) * exp (ks * b * s / cs) - x0)) :
    deriv (fun s ↦ 2 * b * x0 / ((x0 + 2 * b) * exp (ks * b * s / cs) - x0)) s = (-ks) / (2 * cs) * us1 * (us1 + 2 * b) := by
  subst eus1
  have hder : HasDerivAt (fun s ↦ 2 * b * x0 / ((x0 + 2 * b) * exp (ks * b * s / cs) - x0)) _ s :=
    (hasDerivAt_const _ (2 * b * x0)).fun_div (((((hasDerivAt_id' _).const_mul (ks * b)).div_const cs).exp.const_mul (x0 + 2 * b)).sub_const x0) hne
  rw [hder.deriv]
  grind

end ChargingALiquidCrystalPixelThrough
